import Mathlib

/-!
# Diffusion of a fixed donor dose in germanium

Singly ionised donors in germanium diffuse as pairs with doubly negative vacancies. Pair formation is in local equilibrium, the electrons obey Boltzmann statistics, and the material is neutral. The electron concentration is w times its intrinsic value nᵢ, so neutrality gives the donor concentration C = nᵢ(w − 1/w). The donor diffusivity is D = a nᵢ² w⁴/(w² + 1), where a = 2Dᵢ/nᵢ² and Dᵢ is the diffusivity in intrinsic material.

For C ≫ nᵢ, D is taken as aC². A dose of Q donors per area, placed at a reflecting surface at time zero, then fills the depths from the surface to a sharp front. At time t the front lies at depth X = √(8Q√(at)/π).
-/

open Real

namespace DiffusionOfAFixedDonorDose

/-- The donor diffusivity in units of a nᵢ², which is w⁴/(w² + 1), equals (C/nᵢ)² + 1 − 1/(w²(w² + 1)), where C/nᵢ = w − 1/w. -/
theorem diffusivity_in_terms_of_donor_concentration (w : ℝ) (hw : 0 < w) :
    w ^ 4 / (w ^ 2 + 1) = (w - 1 / w) ^ 2 + 1 - 1 / (w ^ 2 * (w ^ 2 + 1)) := by
  field_simp
  ring

/-- The time derivative of the front depth √(8Q√(at)/π) is X/(4t), the front depth divided by four times the elapsed time. -/
theorem front_speed_eq_depth_div_four_time (a Q t X : ℝ) (ha : 0 < a) (hQ : 0 < Q) (ht : 0 < t) (eX : X = √(8 * Q * √(a * t) / π)) :
    deriv (fun t ↦ √(8 * Q * √(a * t) / π)) t = X / (4 * t) := by
  subst eX
  have hder : HasDerivAt (fun t ↦ √(8 * Q * √(a * t) / π)) _ t :=
    (((((hasDerivAt_id' _).const_mul a).sqrt (by positivity)).const_mul (8 * Q)).div_const π).sqrt (by positivity)
  rw [hder.deriv]
  grind

end DiffusionOfAFixedDonorDose
